import Mathlib

/-!
# Equivalent time at peak of a triangular spike anneal: substitution and barrier identities

A wafer is heated at constant rate R_up to a peak temperature and immediately cooled at constant rate R_down. A process runs at the Arrhenius rate Γ(T) = Γ₀·exp(−E/kT), with absolute temperature T, activation energy E and Boltzmann's constant k. The equivalent time is the length of a hold at the peak giving the same time-integrated rate.

P is the absolute peak temperature, Ta = E/k the activation temperature, and ep = P/Ta is dimensionless. The variable v, the exponent in Γ(T)/Γ(P) = exp(−v), replaces T in the rate integral. P, Ta, ep and v are positive.

Write the equivalent time as (P²/Ta)·(1/R_up + 1/R_down)·F. The barrier functions 1/(1 + 2·ep) and (1 + ep)/(1 + 3·ep) serve to bound F from below (after subtracting a starting-temperature term) and from above. The theorems check the substitution and rewrite these two functions.
-/

open Real

namespace EquivalentTimeAtPeakOfA

/-- At the temperature T = P/(1 + (P/Ta)·v), the Arrhenius exponent measured from the peak, Ta/T − Ta/P, equals v. -/
theorem substituted_temperature_gives_arrhenius_exponent (v P Ta : ℝ) (hv : 0 < v) (hP : 0 < P) (hTa : 0 < Ta) :
    Ta / (P / (1 + P / Ta * v)) - Ta / P = v := by
  field_simp
  ring

/-- The temperature T = P/(1 + (P/Ta)·v) has the derivative dT/dv = −(P²/Ta)/(1 + (P/Ta)·v)². -/
theorem derivative_of_temperature_with_respect_to_exponent (v P Ta : ℝ) (hv : 0 < v) (hP : 0 < P) (hTa : 0 < Ta) :
    deriv (fun v ↦ P / (1 + P / Ta * v)) v = (-(P ^ 2 / Ta)) / (1 + P / Ta * v) ^ 2 := by
  have hder : HasDerivAt (fun v ↦ P / (1 + P / Ta * v)) _ v :=
    (hasDerivAt_const _ P).fun_div (((hasDerivAt_id' _).const_mul (P / Ta)).const_add 1) (by positivity)
  rw [hder.deriv]
  ring

/-- The lower barrier function 1/(1 + 2·ep) equals 1 − 2·ep plus the remainder 4·ep²/(1 + 2·ep). -/
theorem lower_barrier_eq_linear_part_plus_remainder (ep : ℝ) (hep : 0 < ep) :
    1 / (1 + 2 * ep) = 1 - 2 * ep + 4 * ep ^ 2 / (1 + 2 * ep) := by
  field_simp
  ring

/-- The upper barrier function (1 + ep)/(1 + 3·ep) equals 1 − 2·ep plus the remainder 6·ep²/(1 + 3·ep). -/
theorem upper_barrier_eq_linear_part_plus_remainder (ep : ℝ) (hep : 0 < ep) :
    (1 + ep) / (1 + 3 * ep) = 1 - 2 * ep + 6 * ep ^ 2 / (1 + 3 * ep) := by
  field_simp
  ring

end EquivalentTimeAtPeakOfA
